import Mathlib

/-!
# Thermal rollover of an LED with series resistance

An LED driven by a steady current I emits the optical power P = s I exp(−ΔT/T1), where ΔT is the junction's temperature rise above the heat sink. The voltage is V = V0 + I Rs, where V0 is its constant part and Rs the series resistance. The emitted light is neglected in the heat balance, so ΔT = Rth I V with the thermal resistance Rth. The quantities s, T1, Rth, V0 and Rs are positive constants, independent of current and temperature.

Currents are measured in the unit I0 = T1/(Rth V0), and r = Rs I0/V0. In the first theorem x is the current I/I0. xr = 2/(1 + √(1 + 8r)) is the value of I/I0 at which P peaks. In the last theorem x stands for this peak current, as a variable, and x exp(−(1 + x)/2) is the peak power in units of s I0.
-/

open Real

namespace ThermalRolloverOfAnLedWith

/-- At the current xr, the derivative of the optical power with respect to the current is zero. -/
theorem deriv_optical_power_eq_zero_at_peak_current (r xr : ℝ) (hr : 0 < r) (exr : xr = 2 / (1 + √(1 + 8 * r))) :
    deriv (fun x ↦ x * exp ((-x) - r * x ^ 2)) xr = 0 := by
  subst exr
  have hder : HasDerivAt (fun x ↦ x * exp ((-x) - r * x ^ 2)) _ (2 / (1 + √(1 + 8 * r))) :=
    (hasDerivAt_id' _).fun_mul ((hasDerivAt_id' _).fun_neg.fun_sub (((hasDerivAt_id' _).fun_pow 2).const_mul r)).exp
  rw [hder.deriv]
  grind

/-- At the current xr, the temperature rise in units of T1, xr + r xr², equals (1 + xr)/2. -/
theorem temperature_rise_at_peak_current (r xr : ℝ) (hr : 0 < r) (exr : xr = 2 / (1 + √(1 + 8 * r))) :
    xr + r * xr ^ 2 = (1 + xr) / 2 := by
  subst exr
  grind

/-- At the current xr, the ratio V/V0 = 1 + r xr equals (1 + xr)/(2 xr). -/
theorem voltage_ratio_at_peak_current (r xr : ℝ) (hr : 0 < r) (exr : xr = 2 / (1 + √(1 + 8 * r))) :
    1 + r * xr = (1 + xr) / (2 * xr) := by
  subst exr
  grind

/-- The derivative of the peak power x exp(−(1 + x)/2) with respect to the peak current x is (1 − x/2) exp(−(1 + x)/2), for positive x. -/
theorem deriv_peak_power_wrt_peak_current (x : ℝ) (hx : 0 < x) :
    deriv (fun x ↦ x * exp ((-(1 + x)) / 2)) x = (1 - x / 2) * exp ((-(1 + x)) / 2) := by
  have hder : HasDerivAt (fun x ↦ x * exp ((-(1 + x)) / 2)) _ x :=
    (hasDerivAt_id' _).fun_mul (((hasDerivAt_id' _).const_add 1).fun_neg.div_const 2).exp
  rw [hder.deriv]
  ring

end ThermalRolloverOfAnLedWith
